import Mathlib

/-!
# Steady-state concentrations after removing or perturbing a species in a reaction mechanism

A gas species A is produced at rate P and lost at rate L times its concentration, with P and L independent of that concentration. From the steady state, all steps containing a species B are deleted at time 0, other concentrations being held. If B takes no part in A's loss, this removes only the part q of P, and ct is the concentration of A at time t. Otherwise, the fractions p of P and g of L are removed.

Separately, with no step deleted, a source S feeds A directly and through B. The concentrations are cS, cB and cA. B is produced at rate u + b·cS and lost at rate LB·cB; A is produced at rate w + d·cS + a·cB and lost at rate LA·cA. Both are in steady state before and after cS rises to cS·(1 + x), the coefficients staying constant.
-/

open Real

namespace SteadyStateConcentrationsAfterRemovingOr

/-- The exponential expression for the concentration of A after the deletion of B's steps satisfies the rate equation with production P − q and loss coefficient L. -/
theorem concentration_after_removal_satisfies_rate_equation (P q L t ct : ℝ) (hP : 0 < P) (hq : 0 < q) (hL : 0 < L) (ht : 0 < t)
    (ect : ct = (P - q) / L + q / L * exp ((-L) * t)) :
    deriv (fun t ↦ (P - q) / L + q / L * exp ((-L) * t)) t = P - q - L * ct := by
  subst ect
  have hder : HasDerivAt (fun t ↦ (P - q) / L + q / L * exp ((-L) * t)) _ t :=
    (((hasDerivAt_id' _).const_mul (-L)).exp.const_mul (q / L)).const_add ((P - q) / L)
  rw [hder.deriv]
  field_simp
  ring

/-- At time 0, the exponential expression for the concentration of A equals the old steady-state value P/L. -/
theorem concentration_after_removal_starts_at_old_steady_state (P q L : ℝ) (hP : 0 < P) (hq : 0 < q) (hL : 0 < L) :
    (P - q) / L + q / L * exp ((-L) * 0) = P / L := by
  simp
  ring

/-- When the deletion removes the fraction p of A's production and the fraction g of its loss coefficient, the steady-state concentration of A changes by the relative amount (g − p)/(1 − g). -/
theorem relative_change_when_removal_affects_production_and_loss (P L p g : ℝ) (hP : 0 < P) (hL : 0 < L) (hp : 0 < p) (hg : 0 < g) (hne : L - g * L ≠ 0)
    (hne1 : 1 - g ≠ 0) :
    (P - p * P) / (L - g * L) / (P / L) - 1 = (g - p) / (1 - g) := by
  field_simp
  ring

/-- The relative change of A's steady-state concentration is x times the sum of two path contributions. The direct path contributes the share of A's production fed by S, and the path through B contributes the share of A's production fed by B times the share of B's production fed by S. -/
theorem relative_change_through_direct_and_indirect_path (a b d u w LA LB cS x cB cA : ℝ) (ha : 0 < a) (hb : 0 < b) (hd : 0 < d) (hu : 0 < u)
    (hw : 0 < w) (hLA : 0 < LA) (hLB : 0 < LB) (hcS : 0 < cS) (hx : 0 < x)
    (ecB : cB = (u + b * cS) / LB) (ecA : cA = (w + d * cS + a * cB) / LA) :
    (w + d * (cS * (1 + x)) + a * ((u + b * (cS * (1 + x))) / LB)) / LA / cA - 1 = x * (d * cS / (LA * cA) + a * cB / (LA * cA) * (b * cS / (LB * cB))) := by
  subst ecA ecB
  field_simp
  ring

end SteadyStateConcentrationsAfterRemovingOr
